import Mathlib

/-!
# Thinning of a liquid film on a spinning disc

A flat horizontal disc turns at constant angular speed w and carries a thin, flat film of a Newtonian liquid with constant density rho and constant viscosity eta. Nothing evaporates, the liquid sticks to the disc, and the air exerts no shear on the top surface. Pressure differences along the radius are neglected. The radial velocity profile balances centrifugal force against viscous shear alone; the Coriolis force and the acceleration relative to the disc are left out of it and estimated afterwards.

Velocities are measured in the frame turning with the disc. r is the distance from the axis, z the height above the disc, t the time since the start of spinning, H the film thickness at the moment considered, H0 the thickness at t = 0, and hs the thickness at time t by the thinning law. Further, k = rho·w²/eta, and vs = k·r·H²/2 is the radial velocity of the top surface.
-/

open Real

namespace ThinningOfALiquidFilmOn

/-- The radial velocity profile rho·w²·r·(H·z − z²/2)/eta vanishes at the disc, z = 0. -/
theorem radial_velocity_zero_at_disc (r H rho eta w : ℝ) (hr : 0 < r) (hH : 0 < H) (hrho : 0 < rho) (heta : 0 < eta)
    (hw : 0 < w) :
    rho * w ^ 2 * r * (H * 0 - 0 ^ 2 / 2) / eta = 0 := by
  ring

/-- The derivative of the radial velocity profile with respect to the height z vanishes at the top surface, z = H. -/
theorem radial_velocity_slope_zero_at_top_surface (r H rho eta w : ℝ) (hr : 0 < r) (hH : 0 < H) (hrho : 0 < rho) (heta : 0 < eta)
    (hw : 0 < w) :
    deriv (fun z ↦ rho * w ^ 2 * r * (H * z - z ^ 2 / 2) / eta) H = 0 := by
  have hder : HasDerivAt (fun z ↦ rho * w ^ 2 * r * (H * z - z ^ 2 / 2) / eta) _ H :=
    ((((hasDerivAt_id' _).const_mul H).fun_sub (((hasDerivAt_id' _).fun_pow 2).div_const 2)).const_mul (rho * w ^ 2 * r)).div_const eta
  rw [hder.deriv]
  ring

/-- At the top surface, z = H, the radial velocity profile takes the value vs = k·r·H²/2. -/
theorem radial_velocity_at_top_surface (r H rho eta w k vs : ℝ) (hr : 0 < r) (hH : 0 < H) (hrho : 0 < rho) (heta : 0 < eta)
    (hw : 0 < w) (ek : k = rho * w ^ 2 / eta) (evs : vs = k * r * H ^ 2 / 2) :
    rho * w ^ 2 * r * (H * H - H ^ 2 / 2) / eta = vs := by
  subst evs ek
  ring

/-- Let q = rho·w²·r·H³/(3·eta) be the outward volume flow per unit length of circumference in a film of uniform thickness H. The net outflow per unit area, (1/r)·d(r·q)/dr, is then 2·rho·w²·H³/(3·eta). -/
theorem net_outflow_per_area_of_flat_film (r H rho eta w : ℝ) (hr : 0 < r) (hH : 0 < H) (hrho : 0 < rho) (heta : 0 < eta)
    (hw : 0 < w) :
    deriv (fun r ↦ r * (rho * w ^ 2 * r * H ^ 3 / (3 * eta))) r / r = 2 * rho * w ^ 2 * H ^ 3 / (3 * eta) := by
  have hder : HasDerivAt (fun r ↦ r * (rho * w ^ 2 * r * H ^ 3 / (3 * eta))) _ r :=
    (hasDerivAt_id' _).fun_mul ((((hasDerivAt_id' _).const_mul (rho * w ^ 2)).mul_const (H ^ 3)).div_const (3 * eta))
  rw [hder.deriv]
  field_simp
  ring

/-- The thickness hs = H0/√(1 + 4·rho·w²·H0²·t/(3·eta)) changes with time at the rate −2·rho·w²·hs³/(3·eta). -/
theorem thinning_law_satisfies_rate_equation (H0 t rho eta w hs : ℝ) (hH0 : 0 < H0) (ht : 0 < t) (hrho : 0 < rho) (heta : 0 < eta)
    (hw : 0 < w) (ehs : hs = H0 / √(1 + 4 * rho * w ^ 2 * H0 ^ 2 * t / (3 * eta))) :
    deriv (fun t ↦ H0 / √(1 + 4 * rho * w ^ 2 * H0 ^ 2 * t / (3 * eta))) t = (-2) * rho * w ^ 2 * hs ^ 3 / (3 * eta) := by
  subst ehs
  have hder : HasDerivAt (fun t ↦ H0 / √(1 + 4 * rho * w ^ 2 * H0 ^ 2 * t / (3 * eta))) _ t :=
    (hasDerivAt_const _ H0).fun_div (((((hasDerivAt_id' _).const_mul (4 * rho * w ^ 2 * H0 ^ 2)).div_const (3 * eta)).const_add 1).sqrt (by positivity)) (by positivity)
  rw [hder.deriv]
  ring

/-- At t = 0 the thinning law gives the initial thickness H0. -/
theorem thinning_law_initial_thickness (H0 rho eta w : ℝ) (hH0 : 0 < H0) (hrho : 0 < rho) (heta : 0 < eta) (hw : 0 < w)
    (hne : √(1 + 4 * rho * w ^ 2 * H0 ^ 2 * 0 / (3 * eta)) ≠ 0) :
    H0 / √(1 + 4 * rho * w ^ 2 * H0 ^ 2 * 0 / (3 * eta)) = H0 := by
  norm_num

/-- The leading-order azimuthal velocity profile −(2·rho·w·k·r/eta)·(H³·z/3 − H·z³/6 + z⁴/24) vanishes at the disc, z = 0. -/
theorem azimuthal_velocity_zero_at_disc (r H rho eta w : ℝ) (hr : 0 < r) (hH : 0 < H) (hrho : 0 < rho) (heta : 0 < eta)
    (hw : 0 < w) :
    (-(2 * rho * w * (rho * w ^ 2 / eta) * r / eta)) * (H ^ 3 * 0 / 3 - H * 0 ^ 3 / 6 + 0 ^ 4 / 24) = 0 := by
  ring

/-- At the top surface, the radial Coriolis force calculated from the leading-order azimuthal velocity, divided by the centrifugal force, is −(5/6)·(rho·w·H²/eta)². -/
theorem coriolis_to_centrifugal_ratio_at_top_surface (r H rho eta w : ℝ) (hr : 0 < r) (hH : 0 < H) (hrho : 0 < rho) (heta : 0 < eta)
    (hw : 0 < w) :
    2 * rho * w * ((-(2 * rho * w * (rho * w ^ 2 / eta) * r / eta)) * (H ^ 3 * H / 3 - H * H ^ 3 / 6 + H ^ 4 / 24)) / (rho * w ^ 2 * r) = (-(5 / 6)) * (rho * w * H ^ 2 / eta) ^ 2 := by
  field_simp
  ring

/-- For a liquid particle on the top surface of a film thinning at the rate dH/dt = −2·k·H³/3, the rate of change of its radial velocity, divided by the centrifugal acceleration w²·r, is −(5/12)·(rho·w·H²/eta)². -/
theorem relative_to_centrifugal_acceleration_at_top_surface (r H rho eta w k vs : ℝ) (hr : 0 < r) (hH : 0 < H) (hrho : 0 < rho) (heta : 0 < eta)
    (hw : 0 < w) (ek : k = rho * w ^ 2 / eta) (evs : vs = k * r * H ^ 2 / 2) :
    (vs * deriv (fun r ↦ rho * w ^ 2 / eta * r * H ^ 2 / 2) r + deriv (fun H ↦ rho * w ^ 2 / eta * r * H ^ 2 / 2) H * ((-2) * k * H ^ 3 / 3)) / (w ^ 2 * r) = (-(5 / 12)) * (rho * w * H ^ 2 / eta) ^ 2 := by
  subst evs ek
  have hder1 : HasDerivAt (fun r ↦ rho * w ^ 2 / eta * r * H ^ 2 / 2) _ r :=
    (((hasDerivAt_id' _).const_mul (rho * w ^ 2 / eta)).mul_const (H ^ 2)).div_const 2
  have hder2 : HasDerivAt (fun H ↦ rho * w ^ 2 / eta * r * H ^ 2 / 2) _ H :=
    (((hasDerivAt_id' _).fun_pow 2).const_mul (rho * w ^ 2 / eta * r)).div_const 2
  rw [hder1.deriv, hder2.deriv]
  field_simp
  ring

end ThinningOfALiquidFilmOn
